import Mathlib

/-!
# Gains and regeneration threshold of the parasitic bipolar pair in CMOS

The p-n-p-n path of a CMOS structure is modelled as an npn and a pnp transistor sharing their collector junction, in steady state, at low injection, without avalanche multiplication or base shunts. Their common-emitter gains are bn and bp; such a gain β corresponds to the common-base gain α = β/(1 + β). Blocking ends when the two α sum to 1.

Each base is uniform and field-free, with width W, minority diffusivity D and lifetime τ. Here x = W/√(Dτ), except in margin_denominator_at_threshold, where x is the npn gain. With z the distance from the emitter divided by W, the excess minority density is u₀ sinh(x(1 − z))/sinh x. Current densities are in units of qDu₀/W (q: elementary charge); ep is the lifetime-independent back-injection into the emitter in these units. The variable u multiplies the lifetime, turning x into x/√u.
-/

open Real

namespace GainsAndRegenerationThresholdOfThe

/-- For positive common-emitter gains bn and bp, the blocking margin, 1 minus the sum of the two common-base gains, equals (1 − bn·bp)/[(1 + bn)(1 + bp)]. -/
theorem blocking_margin_in_common_emitter_gains (bn bp : ℝ) (hbn : 0 < bn) (hbp : 0 < bp) :
    1 - bn / (1 + bn) - bp / (1 + bp) = (1 - bn * bp) / ((1 + bn) * (1 + bp)) := by
  field_simp
  ring

/-- At threshold, where the common-emitter gains are x > 0 and 1/x, the denominator (1 + x)(1 + 1/x) of the blocking margin equals 2 + x + 1/x. -/
theorem margin_denominator_at_threshold (x : ℝ) (hx : 0 < x) :
    (1 + x) * (1 + 1 / x) = 2 + x + 1 / x := by
  field_simp
  ring

/-- The diffusion current density entering the base, given by minus the slope of the normalised minority profile at the emitter (z = 0), is x coth x. -/
theorem current_entering_base (x : ℝ) (hx : 0 < x) :
    -deriv (fun z ↦ sinh (x * (1 - z)) / sinh x) 0 = x * cosh x / sinh x := by
  have hder : HasDerivAt (fun z ↦ sinh (x * (1 - z)) / sinh x) _ 0 :=
    (((hasDerivAt_id' _).const_sub 1).const_mul x).sinh.div_const (sinh x)
  rw [hder.deriv]
  ring

/-- The collected current density, given by minus the slope of the normalised minority profile at the collector (z = 1), is x/sinh x. -/
theorem current_reaching_collector (x : ℝ) (hx : 0 < x) :
    -deriv (fun z ↦ sinh (x * (1 - z)) / sinh x) 1 = x / sinh x := by
  have hder : HasDerivAt (fun z ↦ sinh (x * (1 - z)) / sinh x) _ 1 :=
    (((hasDerivAt_id' _).const_sub 1).const_mul x).sinh.div_const (sinh x)
  rw [hder.deriv]
  simp
  ring

/-- The base current, made up of the recombination x coth x − x/sinh x and the back-injection ep, divided by the collected current x/sinh x, gives 1/β = cosh x − 1 + ep·(sinh x)/x. -/
theorem inverse_common_emitter_gain (x ep : ℝ) (hx : 0 < x) (hep : 0 < ep) :
    (x * cosh x / sinh x - x / sinh x + ep) / (x / sinh x) = cosh x - 1 + ep * sinh x / x := by
  field_simp

/-- For the common-base gain α = 1/(cosh x + ep·(sinh x)/x), the derivative with respect to the lifetime factor u at u = 1, which is τ dα/dτ, equals (α²/2)[x sinh x + ep·(cosh x − (sinh x)/x)]. -/
theorem lifetime_derivative_of_common_base_gain (x ep : ℝ) (hx : 0 < x) (hep : 0 < ep) :
    deriv (fun u ↦ 1 / (cosh (x / √u) + ep * sinh (x / √u) * √u / x)) 1 = (x * sinh x + ep * (cosh x - sinh x / x)) / (2 * (cosh x + ep * sinh x / x) ^ 2) := by
  have hder : HasDerivAt (fun u ↦ 1 / (cosh (x / √u) + ep * sinh (x / √u) * √u / x)) _ 1 :=
    (hasDerivAt_const _ 1).fun_div (((hasDerivAt_const _ x).fun_div ((hasDerivAt_id' _).sqrt (by positivity)) (by positivity)).cosh.fun_add (((((hasDerivAt_const _ x).fun_div ((hasDerivAt_id' _).sqrt (by positivity)) (by positivity)).sinh.const_mul ep).fun_mul ((hasDerivAt_id' _).sqrt (by positivity))).div_const x)) (by positivity)
  rw [hder.deriv]
  field_simp
  ring

end GainsAndRegenerationThresholdOfThe
